import Mathlib

/-!
# L valleys in a thin film: density-of-states mass and film orientation

A crystal film with hard walls has four uncoupled conduction valleys, with axes (1, ±1, ±1)/√3 in the cubic crystal axes. Near its minimum, each valley has a quadratic energy with rotational symmetry about its axis. The mass along the axis is gl and the mass perpendicular to it is gt.

In a (100) film, the in-plane density-of-states mass of each valley is m_d = √(gt(gt + 2gl)/3). Dropping the terms of the inverse mass tensor that couple motion along the film normal to in-plane motion gives m_cut = gt√(3gl/(gl + 2gt)) instead. The ratio (m_d/m_cut)² is then (gt + 2gl)(gl + 2gt)/(9 gl gt).

For a general film orientation, n1, n2 and n3 are the components of a vector n along the film normal, in the cubic crystal axes.
-/

open Real

namespace LValleysInAThinFilm

/-- For positive masses gl and gt, the expression for (m_d/m_cut)² in a (100) film equals one plus 2(gl − gt)²/(9 gl gt). -/
theorem sq_mass_ratio_eq_one_add_mass_difference_term (gl gt : ℝ) (hgl : 0 < gl) (hgt : 0 < gt) :
    (gt + 2 * gl) * (gl + 2 * gt) / (9 * gl * gt) = 1 + 2 * (gl - gt) ^ 2 / (9 * gl * gt) := by
  field_simp
  ring

/-- The squared projections of the normal vector n onto the four valley axes add up to 4/3 of the squared length of n. -/
theorem sum_sq_projections_on_valley_axes (n1 n2 n3 : ℝ) :
    ((n1 + n2 + n3) ^ 2 + (n1 + n2 - n3) ^ 2 + (n1 - n2 + n3) ^ 2 + (n1 - n2 - n3) ^ 2) / 3 = 4 * (n1 ^ 2 + n2 ^ 2 + n3 ^ 2) / 3 := by
  ring

end LValleysInAThinFilm
